import Mathlib

/-!
# Regained moment and Preisach density of a magnetic memory array

Each cell of a magnetic memory array has two states. It switches up when the applied field rises past α and down when the field falls past β. The cells do not interact. Across the array, α and −β are independent and follow the same raised-cosine distribution, with centre ca and half-width cw, the distance from the centre to the edge where the distribution vanishes. Both are fields multiplied by μ₀, and cw < ca, so that β < 0 < α for every cell. The Preisach density is the fraction of cells per unit of α and per unit of β. The total moment is divided by its saturation value and runs from −1 to +1. On a first-order reversal curve, the field falls from positive saturation to a reversal field and then rises again. The regained moment is the increase in moment during this rise.
-/

open Real

namespace RegainedMomentAndPreisachDensityOf

/-- When the field falls from positive saturation to −ca and then rises to ca, the regained moment is 1/2, whatever the half-width cw. -/
theorem regained_moment_between_centre_fields (ca cw : ℝ) (hca : 0 < ca) (hcw : 0 < cw) :
    1 - 2 * (1 - (1 + (ca - ca) / cw + sin (π * ((ca - ca) / cw)) / π) / 2) * ((1 + ((-(-ca)) - ca) / cw + sin (π * (((-(-ca)) - ca) / cw)) / π) / 2) - (1 - 2 * ((1 + 0 + sin (π * 0) / π) / 2)) = 1 / 2 := by
  norm_num

/-- At α = ca and β = −ca, the centres of the two switching-field distributions, the Preisach density is 1/cw². -/
theorem preisach_density_at_centre (ca cw : ℝ) (hca : 0 < ca) (hcw : 0 < cw) :
    (1 + cos (π * (ca - ca) / cw)) * (1 + cos (π * ((-ca) + ca) / cw)) / (4 * cw ^ 2) = 1 / cw ^ 2 := by
  simp
  ring

end RegainedMomentAndPreisachDensityOf
